import Mathlib

/-!
# Fowler–Nordheim programming of a flash cell on cooling: current slopes and floating-gate potential

Electrons (mass m, charge −q) tunnel through a triangular oxide barrier of height ph onto a flash cell's floating gate. The oxide field is fs, Bs = 4√(2m)·ph^(3/2)/(3ħq), and bs = Bs/fs. The WKB transmission is exp(−bs·(1−s)^(3/2)), where s is the energy of normal motion, measured from the chemical potential, divided by ph. Linearising its logarithm gives, at temperature T, a current density proportional to (fs²/ph)·exp(−Bs/fs)·x/sin x, with x = 2πk_BT·√(2m·ph)/(ħq·fs) < π. At 0 K the factor x/sin x becomes 1. y is the cold cell's relative field increase. The constant av is x·fs in the finite-temperature field slope, but bs/ph^(3/2) in the barrier-height slope. The floating gate carries charge Qs and has capacitance CG to the control gate, at voltage VG, and total capacitance CR to the other electrodes, taken at zero potential.
-/

open Real

namespace FowlerNordheimProgrammingOfAFlash

/-- The logarithm of the WKB transmission, −bs·(1−s)^(3/2), has derivative 3·bs/2 with respect to the reduced energy s at the chemical potential, s = 0. -/
theorem log_transmission_slope_at_chemical_potential (bs : ℝ) (hbs : 0 < bs) :
    deriv (fun s ↦ (-bs) * (√(1 - s)) ^ 3) 0 = 3 * bs / 2 := by
  have hder : HasDerivAt (fun s ↦ (-bs) * (√(1 - s)) ^ 3) _ 0 :=
    ((((hasDerivAt_id' _).const_sub 1).sqrt (by positivity)).fun_pow 3).const_mul (-bs)
  rw [hder.deriv]
  ring

/-- The logarithm of fs²·exp(−Bs/fs), the field dependence of the current density at 0 K, has derivative (Bs + 2·fs)/fs² with respect to the field fs. -/
theorem cold_log_current_slope_in_field (Bs fs : ℝ) (hBs : 0 < Bs) (hfs : 0 < fs) :
    deriv (fun fs ↦ log (fs ^ 2 * exp ((-Bs) / fs))) fs = (Bs + 2 * fs) / fs ^ 2 := by
  have hder : HasDerivAt (fun fs ↦ log (fs ^ 2 * exp ((-Bs) / fs))) _ fs :=
    (((hasDerivAt_id' _).fun_pow 2).fun_mul ((hasDerivAt_const _ (-Bs)).fun_div (hasDerivAt_id' _) (by positivity)).exp).log (by positivity)
  rw [hder.deriv]
  field_simp
  ring

/-- The gain 2·ln(1+y) + bs·y/(1+y) in the logarithm of the cold current under a relative field increase y has derivative bs + 2 with respect to y at y = 0. -/
theorem cold_log_current_gain_slope_at_zero_increment (bs : ℝ) (hbs : 0 < bs) :
    deriv (fun y ↦ 2 * log (1 + y) + bs * y / (1 + y)) 0 = bs + 2 := by
  have hder : HasDerivAt (fun y ↦ 2 * log (1 + y) + bs * y / (1 + y)) _ 0 :=
    ((((hasDerivAt_id' _).const_add 1).log (by positivity)).const_mul 2).fun_add (((hasDerivAt_id' _).const_mul bs).fun_div ((hasDerivAt_id' _).const_add 1) (by positivity))
  rw [hder.deriv]
  ring

/-- For positive CG, CR, VG and Qs, at the floating-gate potential CG/(CG + CR)·(VG + Qs/CG) the charges on the capacitances CG and CR add up to Qs. -/
theorem floating_gate_potential_satisfies_charge_balance (CG CR VG Qs : ℝ) (hCG : 0 < CG) (hCR : 0 < CR) (hVG : 0 < VG) (hQs : 0 < Qs) :
    CG * (CG / (CG + CR) * (VG + Qs / CG) - VG) + CR * (CG / (CG + CR) * (VG + Qs / CG)) = Qs := by
  field_simp
  ring

/-- With x = av/fs and sin x ≠ 0, the expression 2·ln fs − Bs/fs + ln(x/sin x) has derivative (Bs + (1 + x·cot x)·fs)/fs² with respect to the field fs. For x < π this expression is the logarithm of the current density at finite temperature, up to an additive constant. -/
theorem finite_temperature_log_current_slope_in_field (Bs fs av : ℝ) (hBs : 0 < Bs) (hfs : 0 < fs) (hav : 0 < av) (hne : sin (av / fs) ≠ 0) :
    deriv (fun fs ↦ 2 * log fs - Bs / fs + log (av / fs / sin (av / fs))) fs = (Bs + (1 + av / fs * cos (av / fs) / sin (av / fs)) * fs) / fs ^ 2 := by
  have hder : HasDerivAt (fun fs ↦ 2 * log fs - Bs / fs + log (av / fs / sin (av / fs))) _ fs :=
    ((((hasDerivAt_id' _).log (by positivity)).const_mul 2).fun_sub ((hasDerivAt_const _ Bs).fun_div (hasDerivAt_id' _) (by positivity))).fun_add ((((hasDerivAt_const _ av).fun_div (hasDerivAt_id' _) (by positivity)).fun_div ((hasDerivAt_const _ av).fun_div (hasDerivAt_id' _) (by positivity)).sin hne).log (by positivity))
  rw [hder.deriv]
  field_simp
  ring

/-- At fixed field, the barrier-dependent part of the logarithm of the cold current density, −ln ph − av·ph^(3/2), has derivative −(1 + 3·av·ph^(3/2)/2)/ph with respect to the barrier height ph. Here av·ph^(3/2) is the tunnelling exponent bs. -/
theorem cold_log_current_slope_in_barrier_height (av ph : ℝ) (hav : 0 < av) (hph : 0 < ph) :
    deriv (fun ph ↦ (-log ph) - av * (√ph) ^ 3) ph = (-(1 + 3 * av * (√ph) ^ 3 / 2)) / ph := by
  have hder : HasDerivAt (fun ph ↦ (-log ph) - av * (√ph) ^ 3) _ ph :=
    ((hasDerivAt_id' _).log (by positivity)).fun_neg.fun_sub ((((hasDerivAt_id' _).sqrt (by positivity)).fun_pow 3).const_mul av)
  rw [hder.deriv]
  grind

end FowlerNordheimProgrammingOfAFlash
